import Mathlib

/-!
# Dipolar couplings and NMR triplet of three spins 1/2 on an equilateral triangle

Three like spins 1/2 sit on an equilateral triangle of side r, at high field and high temperature. Their dipolar interaction is treated to first order; frequencies are angular. The dipolar constant is dd = μ₀γ²ħ/(4πr³), and be is the angle between the field and the threefold axis. With ph the triangle's rotation angle, side k = 0, 1, 2 has azimuth ph + 2πk/3 and coupling dd(1 − 3cos²θ)/2, where cos θ = sin(be)·cos(ph + 2πk/3).

If all sides share a coupling bs, a state with total spin I and magnetic quantum number Mq has dipolar energy ħ(bs/2)[3Mq² − I(I+1)]. Absorption lowers Mq by one at fixed I, giving a 1:2:1 triplet with second moment (9/2)bs². Under rapid reorientation about the threefold axis, the common coupling is the time average bav = dd(3cos²(be) − 1)/4.
-/

open Real

namespace DipolarCouplingsAndNmrTripletOf

/-- With the field along the threefold axis, the coupling of the side with azimuth ph + 2π/3 equals dd/2 for every rotation angle ph. -/
theorem side_coupling_for_field_along_threefold_axis (ph dd : ℝ) (hdd : 0 < dd) :
    dd * (1 - 3 * (sin 0 * cos (ph + 2 * π / 3)) ^ 2) / 2 = dd / 2 := by
  norm_num

/-- For a positive common coupling bs, the dipolar term (bs/2)·3Mq² changes by −3·bs·(Mq − 1/2) when Mq goes to Mq − 1. This change is the offset of the absorption line from the Larmor frequency. -/
theorem dipolar_offset_of_absorption_transition (Mq bs : ℝ) (hbs : 0 < bs) :
    bs / 2 * (3 * (Mq - 1) ^ 2 - 3 * Mq ^ 2) = (-3) * bs * (Mq - 1 / 2) := by
  ring

/-- With the averaged coupling bav = dd(3cos²(be) − 1)/4, the triplet's second moment (9/2)·bav² equals (9/32)·dd²·(3cos²(be) − 1)². -/
theorem triplet_second_moment_with_averaged_coupling (be dd bav : ℝ) (hdd : 0 < dd) (ebav : bav = dd * (3 * (cos be) ^ 2 - 1) / 4) :
    9 / 2 * bav ^ 2 = 9 / 32 * dd ^ 2 * (3 * (cos be) ^ 2 - 1) ^ 2 := by
  subst ebav
  ring

end DipolarCouplingsAndNmrTripletOf
